import Mathlib

/-!
# Unstable mode and noise variance at a parabolic barrier with friction

A classical particle of mass m, position x and velocity v moves on the barrier U = −½mω²x², with memoryless friction of rate g > 0 and Gaussian white noise at temperature T. The symbol sg = √(kT/m) is the standard deviation of the Maxwell velocity distribution, k being Boltzmann's constant. The symbol l is the positive root of l(l + g) = ω². With a = l + g, the motion separates into an unstable mode u = v + ax, with growth rate l, and a stable mode w = v − lx, with decay rate a. The random force per unit mass, weighted by exp(−lt) and integrated over all times t ≥ 0, is a Gaussian variable Z of variance g·sg²/l, independent of the initial velocity. The particle ends on the product side, x > 0, when the initial u plus Z is positive.
-/

open Real

namespace UnstableModeAndNoiseVarianceAt

/-- The difference between the unstable mode v + (l + g)x and the stable mode v − lx, divided by the sum 2l + g of their growth and decay rates, equals the position x. -/
theorem position_from_unstable_and_stable_modes (x v l g : ℝ) (hl : 0 < l) (hg : 0 < g) :
    (v + (l + g) * x - (v - l * x)) / (2 * l + g) = x := by
  field_simp
  ring

/-- The thermal velocity variance sg² plus the variance g·sg²/l of the accumulated noise equals sg²(l + g)²/(l(l + g)), which is sg²a²/ω². -/
theorem sum_of_thermal_and_noise_variances (l g sg : ℝ) (hl : 0 < l) (hg : 0 < g) (hsg : 0 < sg) :
    sg ^ 2 + g * sg ^ 2 / l = sg ^ 2 * (l + g) ^ 2 / (l * (l + g)) := by
  field_simp

end UnstableModeAndNoiseVarianceAt
